import Mathlib

/-!
# Diffusion-limited growth of a hemispherical metal nucleus on an electrode

A metal nucleus grows as a hemisphere on a large, flat electrode that is otherwise inert. Metal ions reach it by diffusion alone, without migration or convection. The diffusion field is quasi-steady, the ion concentration is zero at the metal surface, and the nucleus starts with zero radius.

Ds is the diffusivity of the metal ion, cs its bulk concentration and Vs the molar volume of the deposit. The distance from the centre of the hemisphere is rr, and b is the nucleus radius at which the flux is evaluated. The age of the nucleus, counted from its birth, is w, and Rt is its radius at that age, √(2 · Ds · cs · Vs · w).
-/

open Real

namespace DiffusionLimitedGrowthOfAHemispherical

/-- For the concentration profile cs · (1 − b/rr) around the nucleus, the diffusivity times the radial concentration gradient at the surface rr = b equals Ds · cs / b. -/
theorem diffusive_flux_at_nucleus_surface (b Ds cs : ℝ) (hb : 0 < b) (hDs : 0 < Ds) (hcs : 0 < cs) :
    Ds * deriv (fun rr ↦ cs * (1 - b / rr)) b = Ds * cs / b := by
  have hder : HasDerivAt (fun rr ↦ cs * (1 - b / rr)) _ b :=
    (((hasDerivAt_const _ b).fun_div (hasDerivAt_id' _) (by positivity)).const_sub 1).const_mul cs
  rw [hder.deriv]
  field_simp
  ring

/-- If the nucleus radius follows √(2 · Ds · cs · Vs · w), its derivative with respect to the age w is Vs · Ds · cs / Rt, the molar volume times the diffusive flux at radius Rt. -/
theorem sqrt_radius_satisfies_growth_law (w Ds cs Vs Rt : ℝ) (hw : 0 < w) (hDs : 0 < Ds) (hcs : 0 < cs) (hVs : 0 < Vs)
    (eRt : Rt = √(2 * Ds * cs * Vs * w)) :
    deriv (fun w ↦ √(2 * Ds * cs * Vs * w)) w = Vs * Ds * cs / Rt := by
  subst eRt
  have hder : HasDerivAt (fun w ↦ √(2 * Ds * cs * Vs * w)) _ w :=
    ((hasDerivAt_id' _).const_mul (2 * Ds * cs * Vs)).sqrt (by positivity)
  rw [hder.deriv]
  ring

end DiffusionLimitedGrowthOfAHemispherical
